import Mathlib

/-!
# Thermal neutron flux in a wall: two derivatives for the flux profile and the depth of its maximum

Fast neutrons enter a homogeneous wall filling x > 0, where x is the depth below its face. Slowing-down creates thermal neutrons at a rate proportional to exp(−x/l), so l is the source's decay length. They diffuse as one energy group in a steady state, with diffusion length L = √(D/Σₐ), where D is the diffusion coefficient and Σₐ the macroscopic absorption cross section. The flux φ stays bounded at great depth.

With φ(0) = 0 and l ≠ L, the flux is proportional to (exp(−x/l) − exp(−x/L))/(l − L). As l → L, this quotient becomes the derivative of exp(−x/l) with respect to l at l = L.

With φ(0) = d·φ′(0) instead, where d is the extrapolation distance and φ′ = dφ/dx, the flux peaks at the depth lL·ln((l + d)/(L + d))/(l − L). These expressions are taken as given.
-/

open Real

namespace ThermalNeutronFluxInAWall

/-- For depth x > 0 and diffusion length L > 0, the derivative of the source profile exp(−x/l) with respect to its decay length l, taken at l = L, equals (x/L²)·exp(−x/L). -/
theorem source_profile_deriv_wrt_decay_length_at_diffusion_length (x L : ℝ) (hx : 0 < x) (hL : 0 < L) :
    deriv (fun l ↦ exp ((-x) / l)) L = x / L ^ 2 * exp ((-x) / L) := by
  have hder : HasDerivAt (fun l ↦ exp ((-x) / l)) _ L :=
    ((hasDerivAt_const _ (-x)).fun_div (hasDerivAt_id' _) (by positivity)).exp
  rw [hder.deriv]
  ring

/-- For positive l, L and d with l ≠ L, the expression lL·ln((l + d)/(L + d))/(l − L) for the depth of the flux maximum has the derivative −lL/((l + d)(L + d)) with respect to the extrapolation distance d. -/
theorem peak_depth_deriv_wrt_extrapolation_distance (l L d : ℝ) (hl : 0 < l) (hL : 0 < L) (hd : 0 < d) (hne : l - L ≠ 0) :
    deriv (fun d ↦ l * L * log ((l + d) / (L + d)) / (l - L)) d = (-l) * L / ((l + d) * (L + d)) := by
  have hder : HasDerivAt (fun d ↦ l * L * log ((l + d) / (L + d)) / (l - L)) _ d :=
    (((((hasDerivAt_id' _).const_add l).fun_div ((hasDerivAt_id' _).const_add L) (by positivity)).log (by positivity)).const_mul (l * L)).div_const (l - L)
  rw [hder.deriv]
  field_simp
  ring

end ThermalNeutronFluxInAWall
